import Mathlib

/-!
# Error multipliers of linear mixing at the optimal damping

A self-consistent field calculation seeks a density n with F(n) = n, where F maps input to output density. Linear mixing with damping a iterates n → n + a(F(n) − n). The dielectric operator is ε = 1 − J, with J the Jacobian of F at the fixed point; its eigenvalues λ are assumed real and positive. To first order, each step multiplies an error along an eigenvector by 1 − aλ.

In the theorems, p is the smallest eigenvalue λ_min and s is the ratio λ_max/λ_min, so s·p is the largest eigenvalue λ_max. The optimal damping is a = 2/(λ_min + λ_max) = 2/(p + s·p). The theorems are algebraic identities, valid for p > 0 and s > 0, that evaluate 1 − aλ_min and aλ_max − 1 at this damping.
-/

open Real

namespace ErrorMultipliersOfLinearMixingAt

/-- At the damping a = 2/(p + s·p), the error multiplier 1 − a·p of the smallest eigenvalue p equals (s − 1)/(s + 1). -/
theorem multiplier_of_smallest_eigenvalue_at_optimal_damping (p s : ℝ) (hp : 0 < p) (hs : 0 < s) :
    1 - 2 * p / (p + s * p) = (s - 1) / (s + 1) := by
  field_simp
  ring

/-- At the damping a = 2/(p + s·p), the quantity a·s·p − 1, which is the negative of the error multiplier of the largest eigenvalue s·p, equals (s − 1)/(s + 1). -/
theorem negated_multiplier_of_largest_eigenvalue_at_optimal_damping (p s : ℝ) (hp : 0 < p) (hs : 0 < s) :
    2 * s * p / (p + s * p) - 1 = (s - 1) / (s + 1) := by
  field_simp
  ring

end ErrorMultipliersOfLinearMixingAt
